# In a finite mean-field model with trace-symmetric two-electron response, field and nuclear-moment responses give the same NMR shielding

A component of the NMR shielding tensor comes out the same whether I compute the first-order density matrix for the magnetic field and trace it with the nuclear-moment operator, or do it the other way round. I know this as the interchange theorem. In Hartree–Fock or Kohn–Sham theory, though, each response can also change the Fock matrix, and I would like to see exactly which property of that feedback the equality needs. Can the statement be made rigorous for coupled response equations, with a proof checked by machine?

## The equality holds when the feedback is symmetric under the trace

Yes. Let $a$ be the density response to the field operator $X$, and $b$ the response to the nuclear-moment operator $Y$. If the linear map $G$, which gives the change of the Fock matrix caused by a change of the density matrix, satisfies $\mathrm{Tr}(G(M)N)=\mathrm{Tr}(M\,G(N))$ for all matrices $M,N$, then

$$\mathrm{Tr}(aY)=\mathrm{Tr}(bX).$$

These traces are the response part of a shielding component; the remaining part is an expectation value in the unperturbed state and is the same for both routes. For a given pair of responses, the equality holds exactly when $G$ is symmetric on that pair.

Within this finite-matrix, mean-field model, either route may therefore be chosen. With one gauge origin for the whole molecule, the three field responses do not depend on the nucleus and so serve all nuclei, while the other route uses three moment responses for each nucleus.

## From the response equations to the trace identity

Let $P$ be the unperturbed density matrix, with $P^2=P$, and $F$ the unperturbed Fock matrix, with $FP=PF$. Write $[A,B]=AB-BA$. Under a perturbation $X$ of strength $\epsilon$, the density matrix becomes $P+\epsilon a+\dots$ and the Fock matrix $F+\epsilon(X+G(a))+\dots$. To first order, idempotency and the stationarity condition (the two matrices commute) give

$$Pa+aP=a,\qquad [F,a]=[P,X+G(a)].$$

The same equations hold for $b$ and $Y$.

**Vanishing blocks.** With $Q=1-P$,

$$QaQ=a-(Pa+aP)+PaP.$$

If $PaP=0$ and $QaQ=0$, then $Pa+aP=a$. Conversely, multiplying $Pa+aP=a$ by $P$ on both sides gives $2PaP=PaP$, so $PaP=0$, and the identity then gives $QaQ=0$. Only the occupied-virtual blocks of a response survive.

**The double commutator.** For such an $a$,

$$[P,[P,a]]=P^2a-2PaP+aP^2=Pa+aP=a.$$

**Moving a commutator.** Cyclicity of the trace gives

$$\mathrm{Tr}([A,B]C)=\mathrm{Tr}(ABC)-\mathrm{Tr}(BAC)=\mathrm{Tr}(BCA)-\mathrm{Tr}(BAC)=-\mathrm{Tr}(B[A,C]).$$

Applying this to $b=[P,[P,b]]$ and using the response equation for $a$,

$$\mathrm{Tr}(b(X+G(a)))=-\mathrm{Tr}([P,b][P,X+G(a)])=-\mathrm{Tr}([P,b][F,a]).$$

In the same way,

$$\mathrm{Tr}(a(Y+G(b)))=-\mathrm{Tr}([P,a][F,b]).$$

**The right-hand sides agree.** Since $F$ and $P$ commute, the Jacobi identity gives $[F,[P,b]]=[P,[F,b]]$. Hence

$$\mathrm{Tr}([P,b][F,a])=\mathrm{Tr}([F,a][P,b])=-\mathrm{Tr}(a[F,[P,b]])=-\mathrm{Tr}(a[P,[F,b]])=\mathrm{Tr}([P,a][F,b]).$$

Equating the two left-hand sides and rearranging,

$$\mathrm{Tr}(aY)-\mathrm{Tr}(bX)=\mathrm{Tr}(G(a)b)-\mathrm{Tr}(a\,G(b)).$$

The right side is the asymmetry of $G$ on the pair $a,b$. It vanishes when $G$ is symmetric under the trace.

## The Lean file

```lean
import Mathlib

open Complex (I)

namespace ShieldingInterchange

noncomputable section

variable {n : Type*} [Fintype n] [DecidableEq n]

/-- The commutator of two matrices. -/
def comm (A B : Matrix n n ℂ) : Matrix n n ℂ := A * B - B * A

/-- The matrix `a` is a first-order density response to the perturbation `X`: its
occupied-occupied and virtual-virtual blocks vanish, and it solves the coupled equation
with Fock matrix `F` and two-electron response `G`. -/
structure IsResponse (P F : Matrix n n ℂ) (G : Matrix n n ℂ →ₗ[ℂ] Matrix n n ℂ)
    (X a : Matrix n n ℂ) : Prop where
  occ : P * a * P = 0
  vir : (1 - P) * a * (1 - P) = 0
  eqn : comm F a = comm P (X + G a)

/-- A shielding component: the expectation value of the bilinear operator `D` plus the
trace of a density response `a` with the other perturbation `Y`. -/
def shielding (P D a Y : Matrix n n ℂ) : ℂ := (P * D).trace + (a * Y).trace

/-- The two diagonal blocks of `a` vanish exactly when `a` obeys the idempotency condition
of the density matrix to first order. -/
theorem blocks_vanish_iff {P a : Matrix n n ℂ} (hP : P * P = P) :
    (P * a * P = 0 ∧ (1 - P) * a * (1 - P) = 0) ↔ P * a + a * P = a := by
  have e : (1 - P) * a * (1 - P) = a - (P * a + a * P) + P * a * P := by noncomm_ring
  constructor
  · rintro ⟨h1, h2⟩
    rw [h1, h2, add_zero] at e
    exact (sub_eq_zero.mp e.symm).symm
  · intro h
    have h1 : P * a * P = 0 := by
      have d : P * (P * a + a * P) * P = (P * P) * a * P + P * a * (P * P) := by
        noncomm_ring
      rw [h, hP] at d
      calc P * a * P = (P * a * P + P * a * P) - P * a * P := by abel
        _ = 0 := by rw [← d, sub_self]
    refine ⟨h1, ?_⟩
    rw [e, h, h1, sub_self, add_zero]

/-- Taking the commutator with the density matrix twice gives back a density response. -/
theorem comm_comm_response {P F X a : Matrix n n ℂ}
    {G : Matrix n n ℂ →ₗ[ℂ] Matrix n n ℂ} (hP : P * P = P)
    (ha : IsResponse P F G X a) : comm P (comm P a) = a := by
  have e : comm P (comm P a) = P * P * a + a * (P * P) - (P * a * P + P * a * P) := by
    unfold comm
    noncomm_ring
  rw [e, hP, ha.occ, (blocks_vanish_iff hP).mp ⟨ha.occ, ha.vir⟩, add_zero, sub_zero]

/-- Under the trace a commutator moves from one factor to the other with a change of sign. -/
theorem trace_comm_mul (A B C : Matrix n n ℂ) :
    (comm A B * C).trace = -(B * comm A C).trace := by
  have h : (A * B * C).trace = (B * C * A).trace := by
    rw [mul_assoc A B C, Matrix.trace_mul_comm A (B * C)]
  have e1 : comm A B * C = A * B * C - B * A * C := by
    unfold comm
    noncomm_ring
  have e2 : B * comm A C = B * A * C - B * C * A := by
    unfold comm
    noncomm_ring
  rw [e1, e2, Matrix.trace_sub, Matrix.trace_sub, h]
  ring

/-- For any linear two-electron response `G`, the two mixed response terms differ by the
asymmetry of `G` on the pair of density responses. -/
theorem interchange_defect {P F X Y a b : Matrix n n ℂ}
    {G : Matrix n n ℂ →ₗ[ℂ] Matrix n n ℂ} (hP : P * P = P) (hF : F * P = P * F)
    (ha : IsResponse P F G X a) (hb : IsResponse P F G Y b) :
    (a * Y).trace - (b * X).trace = (G a * b).trace - (a * G b).trace := by
  -- a response traced with M only sees the commutator of P with M
  have pair : ∀ c M : Matrix n n ℂ, comm P (comm P c) = c →
      (c * M).trace = -(comm P c * comm P M).trace := by
    intro c M hc
    rw [← trace_comm_mul P (comm P c) M, hc]
  -- F and P commute, so their commutators with b can be taken in either order
  have jac : comm F (comm P b) = comm P (comm F b) := by
    have e : comm F (comm P b)
        = comm P (comm F b) + (F * P - P * F) * b - b * (F * P - P * F) := by
      unfold comm
      noncomm_ring
    rw [e, hF, sub_self, zero_mul, mul_zero, add_zero, sub_zero]
  have sym : (comm P b * comm F a).trace = (comm P a * comm F b).trace := by
    rw [Matrix.trace_mul_comm (comm P b) (comm F a), trace_comm_mul F a (comm P b),
      trace_comm_mul P a (comm F b), jac]
  have h1 := pair b (X + G a) (comm_comm_response hP hb)
  have h2 := pair a (Y + G b) (comm_comm_response hP ha)
  rw [← ha.eqn, sym, mul_add, Matrix.trace_add] at h1
  rw [← hb.eqn, mul_add, Matrix.trace_add] at h2
  rw [Matrix.trace_mul_comm (G a) b]
  linear_combination h2 - h1

/-- The two mixed response terms agree exactly when the two-electron response is symmetric
on the given pair of density responses. -/
theorem interchange_iff {P F X Y a b : Matrix n n ℂ}
    {G : Matrix n n ℂ →ₗ[ℂ] Matrix n n ℂ} (hP : P * P = P) (hF : F * P = P * F)
    (ha : IsResponse P F G X a) (hb : IsResponse P F G Y b) :
    (a * Y).trace = (b * X).trace ↔ (G a * b).trace = (a * G b).trace := by
  rw [← sub_eq_zero, interchange_defect hP hF ha hb, sub_eq_zero]

/-- Interchange theorem: if the two-electron response is symmetric under the trace, each component
of the shielding tensor is the same whether computed from the response to the magnetic field or from
the response to the nuclear moment. -/
theorem shielding_interchange {P F : Matrix n n ℂ}
    {G : Matrix n n ℂ →ₗ[ℂ] Matrix n n ℂ} {X Y a b : Fin 3 → Matrix n n ℂ}
    (D : Fin 3 → Fin 3 → Matrix n n ℂ) (hP : P * P = P) (hF : F * P = P * F)
    (hG : ∀ M N, (G M * N).trace = (M * G N).trace)
    (ha : ∀ i, IsResponse P F G (X i) (a i)) (hb : ∀ j, IsResponse P F G (Y j) (b j))
    (i j : Fin 3) :
    shielding P (D i j) (a i) (Y j) = shielding P (D i j) (b j) (X i) := by
  unfold shielding
  rw [(interchange_iff hP hF (ha i) (hb j)).mpr (hG _ _)]

/-- If the two-electron response is symmetric under the trace and the nuclear-moment equation has a
solution, any two solutions of the field equation give the same response term. -/
theorem response_term_unique {P F X Y a a' b : Matrix n n ℂ}
    {G : Matrix n n ℂ →ₗ[ℂ] Matrix n n ℂ} (hP : P * P = P) (hF : F * P = P * F)
    (hG : ∀ M N, (G M * N).trace = (M * G N).trace)
    (ha : IsResponse P F G X a) (ha' : IsResponse P F G X a')
    (hb : IsResponse P F G Y b) : (a * Y).trace = (a' * Y).trace := by
  rw [(interchange_iff hP hF ha hb).mpr (hG _ _),
    (interchange_iff hP hF ha' hb).mpr (hG _ _)]

/-- Density responses superpose: a linear combination of perturbations has the same linear
combination of responses as a response. -/
theorem response_superpose {P F X X' a a' : Matrix n n ℂ}
    {G : Matrix n n ℂ →ₗ[ℂ] Matrix n n ℂ} (c : ℂ)
    (ha : IsResponse P F G X a) (ha' : IsResponse P F G X' a') :
    IsResponse P F G (c • X + X') (c • a + a') := by
  have lin : ∀ A B C : Matrix n n ℂ, comm A (c • B + C) = c • comm A B + comm A C := by
    intro A B C
    simp only [comm, mul_add, add_mul, mul_smul_comm, smul_mul_assoc]
    module
  refine ⟨?_, ?_, ?_⟩
  · rw [mul_add, add_mul, mul_smul_comm, smul_mul_assoc, ha.occ, ha'.occ, smul_zero,
      add_zero]
  · rw [mul_add, add_mul, mul_smul_comm, smul_mul_assoc, ha.vir, ha'.vir, smul_zero,
      add_zero]
  · have e : c • X + X' + G (c • a + a') = c • (X + G a) + (X' + G a') := by
      rw [map_add, map_smul]
      module
    rw [e, lin F a a', lin P (X + G a) (X' + G a'), ha.eqn, ha'.eqn]

/-- A model two-electron response for two orbitals: minus the density response. -/
def modelG : Matrix (Fin 2) (Fin 2) ℂ →ₗ[ℂ] Matrix (Fin 2) (Fin 2) ℂ := -LinearMap.id

/-- One occupied and one virtual orbital with energies 0 and 3 and the model two-electron
response meet all conditions, with two explicit perturbations and response term `-4`. -/
theorem shielding_interchange_witness :
    (!![1, 0; 0, 0] * !![1, 0; 0, 0] : Matrix (Fin 2) (Fin 2) ℂ) = !![1, 0; 0, 0] ∧
    (!![0, 0; 0, 3] * !![1, 0; 0, 0] : Matrix (Fin 2) (Fin 2) ℂ)
      = !![1, 0; 0, 0] * !![0, 0; 0, 3] ∧
    (∀ M N, (modelG M * N).trace = (M * modelG N).trace) ∧
    IsResponse !![1, 0; 0, 0] !![0, 0; 0, 3] modelG
      !![0, -2 * I; 2 * I, 0] !![0, I; -I, 0] ∧
    IsResponse !![1, 0; 0, 0] !![0, 0; 0, 3] modelG
      !![0, -2 - 2 * I; -2 + 2 * I, 0] !![0, 1 + I; 1 - I, 0] ∧
    (!![0, I; -I, 0] * !![0, -2 - 2 * I; -2 + 2 * I, 0] :
      Matrix (Fin 2) (Fin 2) ℂ).trace = -4 := by
  refine ⟨?_, ?_, ?_, ⟨?_, ?_, ?_⟩, ⟨?_, ?_, ?_⟩, ?_⟩
  case refine_3 =>
    intro M N
    simp [modelG]
  case refine_10 =>
    rw [Matrix.trace_fin_two]
    simp [Matrix.mul_apply, Fin.sum_univ_succ]
    linear_combination 4 * Complex.I_mul_I
  all_goals
    ext i j
    fin_cases i <;> fin_cases j <;>
      simp [comm, modelG, Matrix.mul_apply, Fin.sum_univ_succ] <;> ring

end

end ShieldingInterchange
```

```lean
#print axioms ShieldingInterchange.shielding_interchange
#print axioms ShieldingInterchange.response_term_unique
#print axioms ShieldingInterchange.response_superpose
```

```
'ShieldingInterchange.shielding_interchange' depends on axioms: [propext, Classical.choice, Quot.sound]
'ShieldingInterchange.response_term_unique' depends on axioms: [propext, Classical.choice, Quot.sound]
'ShieldingInterchange.response_superpose' depends on axioms: [propext, Classical.choice, Quot.sound]
```

## How the matrices and hypotheses map to the physics

The type `n` labels a finite, fixed orthonormal orbital basis, and all operators are complex matrices over it. `IsResponse P F G X a` says that `a` is a density response to `X`: the fields `occ` and `vir` are the two vanishing blocks, and `eqn` is the coupled equation. These conditions are the definition of a response; the file does not derive them from a perturbed energy.

The theorem `shielding_interchange` takes three field operators `X i` and three moment operators `Y j`, for one nucleus, with responses `a i` and `b j`. Its conclusion, for every `i` and `j`, is

$$\mathrm{Tr}(PD_{ij})+\mathrm{Tr}(a_iY_j)=\mathrm{Tr}(PD_{ij})+\mathrm{Tr}(b_jX_i).$$

Here $D_{ij}$ is the operator bilinear in field and moment, whose expectation value is the diamagnetic term in the usual decomposition. It is the same on both sides and needs no hypothesis. The definition `shielding` uses unit occupations, as for spin orbitals; factors that come from the choice of units belong in the operators.

The hypothesis `hG` is the trace symmetry of $G$. It stands for the fact that the two-electron response is a second derivative of an energy with respect to the density matrix, and that the order of differentiation does not matter. The file assumes this symmetry and does not construct $G$ from integrals or from a density functional.

Hermiticity is not required of any matrix, although the physical $P$, $F$, $X$ and $Y$ are Hermitian. Nor is an orbital gap assumed: the theorem takes the existence of the responses as given. Basis functions that depend on the field, with their changing overlap, are not modelled. The name "interchange theorem" is also used in perturbation theory for exact wavefunctions; the version here concerns mean-field density matrices, and correlated wavefunction methods have response equations of a different form.

## How the proof follows the algebra

`blocks_vanish_iff` proves the equivalence between vanishing blocks and first-order idempotency. The tactic `noncomm_ring` expands the matrix products without assuming that they commute, and the rewrites then insert $P^2=P$. `comm_comm_response` is the double-commutator identity, and `trace_comm_mul` moves a commutator under the trace.

The main calculation is `interchange_defect`. Three local statements carry its steps:

- `pair` turns $\mathrm{Tr}(cM)$ into $-\mathrm{Tr}([P,c][P,M])$ whenever $[P,[P,c]]=c$.
- `jac` exchanges the order of the commutators with $F$ and $P$.
- `sym` shows that the two traces of commutator products are equal.

The equations `h1` and `h2` are the two expressions for $\mathrm{Tr}(b(X+G(a)))$ and $\mathrm{Tr}(a(Y+G(b)))$. After the response equations have been inserted, both have the same right-hand side, and `linear_combination h2 - h1` subtracts them.

`interchange_iff` reads off when the difference is zero, and `shielding_interchange` applies it to each tensor component after unfolding `shielding`.

Two further theorems describe the solutions. `response_term_unique` shows that two solutions `a` and `a'` of the same field equation give the same trace with $Y$, provided that $G$ is symmetric and the moment equation has a solution `b`: both traces equal $\mathrm{Tr}(bX)$. The matrices `a` and `a'` themselves may differ. `response_superpose` shows that $ca+a'$ is a response to $cX+X'$, using the linearity of $G$ and of the commutator.

Finally, `shielding_interchange_witness` gives a two-orbital example with $P=\mathrm{diag}(1,0)$, $F=\mathrm{diag}(0,3)$ and $G(M)=-M$. For the first perturbation, the occupied-virtual entry of the coupled equation reads $-3a_{12}=X_{12}-a_{12}$, so $a_{12}=-X_{12}/2$; without $G$ it would be $-X_{12}/3$. The feedback thus changes the response, and the stated matrices give $\mathrm{Tr}(aY)=-4$. The proof checks the matrix equations entry by entry. The two perturbations and this $G$ are chosen for simple arithmetic; they do not represent the magnetic operators or the electron repulsion of a particular molecule.
